import Mathlib

/-!
# Travelling phase-field front between silicon and its oxide

A planar Si/SiO₂ front is modelled by a phase field f(x,t), 1 in the oxide and 0 in the silicon; x is position, pointing into the silicon, and t is time. The free energy density is (K/2)(∂f/∂x)² + W·f²(1−f)² − Gb·f²(3−2f), and f relaxes with mobility M. The gradient coefficient K, barrier parameter W and M are positive constants; Gb is the constant free energy released per volume of silicon converted. The uniform stationary states are 0, 1 and b = 1/2 − 3Gb/(2W). The width parameter is d = √(K/(2W)). The substitution f = −d·(∂wd/∂x)/wd yields a family of solutions fd, where wd = 1 + Ea + c2·Eb, c2 is a constant, Ea = exp(−x/d + 2MW(1−2b)t) and Eb = exp(−bx/d − 2MWb(2−b)t). For 0 < b < 1, these approach the steady front at the rate Gamb.
-/

open Real

namespace TravellingPhaseFieldFrontBetweenSilicon

/-- With the width parameter d = √(K/(2W)), the two expressions W·d/3 and K/(6d) for the interface energy are equal. -/
theorem interface_energy_expressions_agree (K W d : ℝ) (hK : 0 < K) (hW : 0 < W) (ed : d = √(K / (2 * W))) :
    W * d / 3 = K / (6 * d) := by
  subst ed
  grind

/-- For positive x, t, b and c2, the logarithmic derivative of wd = 1 + Ea + c2·Eb with respect to x, multiplied by −d, equals the profile fd = (Ea + b·c2·Eb)/wd. -/
theorem log_derivative_gives_profile_family (x K W M c2 t b d Ea Eb wd fd : ℝ) (hx : 0 < x) (hK : 0 < K) (hW : 0 < W) (hM : 0 < M)
    (hc2 : 0 < c2) (ht : 0 < t) (hb : 0 < b) (ed : d = √(K / (2 * W)))
    (eEa : Ea = exp ((-x) / d + (1 - 2 * b) * 2 * M * W * t))
    (eEb : Eb = exp ((-b) * x / d - b * (2 - b) * 2 * M * W * t))
    (ewd : wd = 1 + Ea + c2 * Eb) (efd : fd = (Ea + b * c2 * Eb) / wd) :
    (-d) * deriv (fun x ↦ 1 + exp ((-x) / √(K / (2 * W)) + (1 - 2 * b) * 2 * M * W * t) + c2 * exp ((-b) * x / √(K / (2 * W)) - b * (2 - b) * 2 * M * W * t)) x / wd = fd := by
  subst efd ewd eEb eEa ed
  have hder : HasDerivAt (fun x ↦ 1 + exp ((-x) / √(K / (2 * W)) + (1 - 2 * b) * 2 * M * W * t) + c2 * exp ((-b) * x / √(K / (2 * W)) - b * (2 - b) * 2 * M * W * t)) _ x :=
    ((((hasDerivAt_id' _).fun_neg.div_const (√(K / (2 * W)))).add_const ((1 - 2 * b) * 2 * M * W * t)).exp.const_add 1).fun_add (((((hasDerivAt_id' _).const_mul (-b)).div_const (√(K / (2 * W)))).sub_const (b * (2 - b) * 2 * M * W * t)).exp.const_mul c2)
  rw [hder.deriv]
  field_simp
  ring

/-- For b > 0 and the driving force Gb = W(1−2b)/3, the rate Gamb = (3MW/2)(1 − 9Gb²/W²) equals 6MW·b(1−b). -/
theorem approach_rate_in_terms_of_stationary_state (W M b Gb Gamb : ℝ) (hW : 0 < W) (hM : 0 < M) (hb : 0 < b)
    (eGb : Gb = W * (1 - 2 * b) / 3)
    (eGamb : Gamb = 3 * M * W / 2 * (1 - 9 * Gb ^ 2 / W ^ 2)) :
    Gamb = 6 * M * W * b * (1 - b) := by
  subst eGamb eGb
  field_simp
  ring

end TravellingPhaseFieldFrontBetweenSilicon
